import Mathlib

/-!
# Padé forms for the ground-state energy of the quartic oscillator

The oscillator H = p²/2 + x²/2 + gx⁴ (ħ = m = 1, coupling g > 0) has ground-state energy E = 1/2 + 3g/4 − 21g²/8 + O(g³). Pd = (1 + 5g)/(2 + 7g) is the diagonal Padé approximant to this series. Scaling, however, gives E ∼ b₀g^(1/3) at large g, where b₀ is the ground-state energy of p²/2 + x⁴. To join both limits, let Ω > 1 solve Ω³ − Ω = 6g and put u = 1 − Ω⁻², so Ω = 1/√(1 − u); gu is the coupling g expressed through u. The premises are E/Ω = 1/2 − u/8 + O(u²) at weak coupling and E/Ω → fs = b₀/6^(1/3) as u → 1. The two-point Padé form for E/Ω is 1/2 − u/(8(1 + cu)), with c = 1/(4 − 8·fs) − 1.
-/

open Real

namespace PadFormsForTheGroundState

/-- For positive coupling g, the diagonal Padé approximant Pd lies below 5/7 by exactly 3/(7(2 + 7g)). -/
theorem diagonal_pade_gap_below_five_sevenths (g Pd : ℝ) (hg : 0 < g) (ePd : Pd = (1 + 5 * g) / (2 + 7 * g)) :
    5 / 7 - Pd = 3 / (7 * (2 + 7 * g)) := by
  subst ePd
  field_simp
  ring

/-- For 0 < u < 1 and Ω = 1/√(1 − u), the coupling (Ω³ − Ω)/6 equals gu = u(1 − u)^(−3/2)/6. -/
theorem coupling_in_terms_of_u (u gu : ℝ) (hu : 0 < u) (hne : (√(1 - u)) ^ 3 ≠ 0) (hne1 : √(1 - u) ≠ 0)
    (egu : gu = u * (1 / (√(1 - u)) ^ 3) / 6) :
    (1 / (√(1 - u)) ^ 3 - 1 / √(1 - u)) / 6 = gu := by
  subst egu
  grind

/-- The derivative of the two-point Padé form with respect to u at u = 0 is −1/8, the first-order weak-coupling coefficient of E/Ω. Here fs is positive and differs from 1/2. -/
theorem two_point_pade_slope_at_weak_coupling (fs : ℝ) (hfs : 0 < fs) (hne : 8 * (1 + (1 / (4 - 8 * fs) - 1) * 0) ≠ 0)
    (hne1 : 4 - 8 * fs ≠ 0) :
    deriv (fun u ↦ 1 / 2 - u / (8 * (1 + (1 / (4 - 8 * fs) - 1) * u))) 0 = (-1) / 8 := by
  have hder : HasDerivAt (fun u ↦ 1 / 2 - u / (8 * (1 + (1 / (4 - 8 * fs) - 1) * u))) _ 0 :=
    ((hasDerivAt_id' _).fun_div ((((hasDerivAt_id' _).const_mul (1 / (4 - 8 * fs) - 1)).const_add 1).const_mul 8) (by positivity)).const_sub (1 / 2)
  rw [hder.deriv]
  ring

/-- At the strong-coupling end u = 1, the two-point Padé form with c = 1/(4 − 8·fs) − 1 takes the value fs, for positive fs and nonzero denominators. -/
theorem two_point_pade_value_at_strong_coupling (fs : ℝ) (hfs : 0 < fs) (hne : 8 * (1 + (1 / (4 - 8 * fs) - 1) * 1) ≠ 0)
    (hne1 : 4 - 8 * fs ≠ 0) :
    1 / 2 - 1 / (8 * (1 + (1 / (4 - 8 * fs) - 1) * 1)) = fs := by
  field_simp
  ring

end PadFormsForTheGroundState
